import Mathlib

/-!
# Electron and hole currents in a rectifier base

The base of a power rectifier lies between a p⁺ emitter at x = −d and an n⁺ emitter at x = d. It is treated as one-dimensional, steady and neutral, in high injection, with equal electron and hole densities p. Carriers drift and diffuse with constant mobilities mun (electrons) and mup (holes) and obey the Einstein relations. The emitters are ideal: no electron current enters the p⁺ side and no hole current the n⁺ side.

Js is the total current density along +x, q the elementary charge, VT the thermal voltage k_B·T/q, dp the derivative of p with respect to x, and Es the electric field. Bs and b both denote the mobility contrast (mun − mup)/(mun + mup). Ds and Dl both denote the ambipolar diffusion coefficient, L is the ambipolar diffusion length, and tau the high-level carrier lifetime.
-/

open Real

namespace ElectronAndHoleCurrentsInA

/-- With the field Es inserted, the drift and diffusion terms of the electron current density add up to the share (1 + Bs)/2 of the total current density plus the ambipolar diffusion term q·Ds·dp. -/
theorem electron_current_without_field (mun mup VT p Js q dp Bs Ds Es : ℝ) (hmun : 0 < mun) (hmup : 0 < mup) (hVT : 0 < VT)
    (hp : 0 < p) (hJs : 0 < Js) (hq : 0 < q) (eBs : Bs = (mun - mup) / (mun + mup))
    (eDs : Ds = 2 * VT * mun * mup / (mun + mup))
    (eEs : Es = Js / (q * (mun + mup) * p) - VT * Bs * dp / p) :
    q * mun * p * Es + q * VT * mun * dp = (1 + Bs) * Js / 2 + q * Ds * dp := by
  subst eEs eDs eBs
  field_simp
  ring

/-- With the field Es inserted, the hole current density equals the share (1 − Bs)/2 of the total current density minus the ambipolar diffusion term q·Ds·dp. -/
theorem hole_current_without_field (mun mup VT p Js q dp Bs Ds Es : ℝ) (hmun : 0 < mun) (hmup : 0 < mup) (hVT : 0 < VT)
    (hp : 0 < p) (hJs : 0 < Js) (hq : 0 < q) (eBs : Bs = (mun - mup) / (mun + mup))
    (eDs : Ds = 2 * VT * mun * mup / (mun + mup))
    (eEs : Es = Js / (q * (mun + mup) * p) - VT * Bs * dp / p) :
    q * mup * p * Es - q * VT * mup * dp = (1 - Bs) * Js / 2 - q * Ds * dp := by
  subst eEs eDs eBs
  field_simp
  ring

/-- For the Hall density profile with positive mobility contrast b, q·Dl times the slope at the n⁺ end x = d equals (1 − b)·Js/2. -/
theorem hall_profile_slope_at_n_emitter (Js q d L tau b Dl : ℝ) (hJs : 0 < Js) (hq : 0 < q) (hd : 0 < d) (hL : 0 < L)
    (htau : 0 < tau) (hb : 0 < b) (eDl : Dl = L ^ 2 / tau) :
    q * Dl * deriv (fun x ↦ tau * Js / (2 * q * L) * (cosh (x / L) / sinh (d / L) - b * sinh (x / L) / cosh (d / L))) d = (1 - b) * Js / 2 := by
  subst eDl
  have hder : HasDerivAt (fun x ↦ tau * Js / (2 * q * L) * (cosh (x / L) / sinh (d / L) - b * sinh (x / L) / cosh (d / L))) _ d :=
    ((((hasDerivAt_id' _).div_const L).cosh.div_const (sinh (d / L))).fun_sub ((((hasDerivAt_id' _).div_const L).sinh.const_mul b).div_const (cosh (d / L)))).const_mul (tau * Js / (2 * q * L))
  rw [hder.deriv]
  field_simp

end ElectronAndHoleCurrentsInA
